import Mathlib

/-!
# Electron pressure and a mistaken thermal term in Langmuir wave dispersion

Small longitudinal waves of wavenumber k run through the electrons of a uniform, unmagnetised plasma with fixed neutralising ions. The electrons are Maxwellian and without drift, the wavelength is long compared with the Debye length, and compression is adiabatic along one axis, so the pressure varies as the cube of the density. Collisions are neglected.

n0 is the equilibrium electron density, y the varying electron density, th the thermal energy k_B·T_e (Boltzmann constant times electron temperature), m the electron mass and wp the angular plasma frequency.

The correct dispersion relation is ω² = wp² + 3·k²·th/m, with ω the angular frequency of the wave. Taking the mean square of one velocity component as 2·th/m instead of th/m gives the wrong relation ω² = wp² + 6·k²·th/m, which is the one examined here.
-/

open Real

namespace ElectronPressureAndAMistakenThermal

/-- The derivative of the one-dimensional adiabatic electron pressure n0·th·(y/n0)³ with respect to the density y, taken at y = n0, is 3·th. -/
theorem deriv_adiabatic_pressure_at_equilibrium_density (n0 th : ℝ) (hn0 : 0 < n0) (hth : 0 < th) :
    deriv (fun y ↦ n0 * th * (y / n0) ^ 3) n0 = 3 * th := by
  have hder : HasDerivAt (fun y ↦ n0 * th * (y / n0) ^ 3) _ n0 :=
    (((hasDerivAt_id' _).div_const n0).fun_pow 3).const_mul (n0 * th)
  rw [hder.deriv]
  field_simp
  ring

/-- For the wrong dispersion relation, with 6 in place of 3 in the thermal term, the product of phase and group velocity is 2·(3·th/m), twice the correct value. -/
theorem phase_mul_group_velocity_of_wrong_dispersion (k th m wp : ℝ) (hk : 0 < k) (hth : 0 < th) (hm : 0 < m) (hwp : 0 < wp) :
    √(wp ^ 2 + 6 * k ^ 2 * th / m) / k * deriv (fun k ↦ √(wp ^ 2 + 6 * k ^ 2 * th / m)) k = 2 * (3 * th / m) := by
  have hder : HasDerivAt (fun k ↦ √(wp ^ 2 + 6 * k ^ 2 * th / m)) _ k :=
    ((((((hasDerivAt_id' _).fun_pow 2).const_mul 6).mul_const th).div_const m).const_add (wp ^ 2)).sqrt (by positivity)
  rw [hder.deriv]
  field_simp
  ring

end ElectronPressureAndAMistakenThermal
